import Mathlib

/-!
# Gas flow through the gap between two wafers: scales, velocity and wall temperature

An ideal gas flows steadily along x between parallel wafers at y = ±h_s/2, without slip and with wall temperature T_s. The flow is slow, slender, laminar and fully developed. The gas has constant viscosity mu_s, conductivity k_s, isobaric specific heat cp_s, specific gas constant R_s and Prandtl number Pr_s. At a reference station the pressure is p_s, its gradient dp/dx is −G_s, the density is rho_s and the mid-plane speed is U_s. L_s = p_s/G_s is the pressure length, eps_s = U_s²/(R_s·T_s) the speed parameter, del_s = h_s/(2L_s) the slenderness. At distance xi upstream, px is the pressure, dpx = dp/dx = −dp/d(xi), rhox the density, umx the mid-plane speed and ux the velocity at y. The mass flow per unit width is mdot. The leading-order pressure, parabolic velocity u and temperature T_s − mu_s·u²/(2k_s) are taken as given.
-/

open Real

namespace GasFlowThroughTheGapBetween

/-- In the momentum balance along the flow, the inertia scale rho_s·U_s²/L_s divided by the viscous scale 4·mu_s·U_s/h_s² equals 2·eps_s. -/
theorem streamwise_inertia_to_viscous_scale_ratio (h_s mu_s G_s T_s R_s p_s L_s U_s eps_s rho_s : ℝ) (hh_s : 0 < h_s) (hmu_s : 0 < mu_s)
    (hG_s : 0 < G_s) (hT_s : 0 < T_s) (hR_s : 0 < R_s) (hp_s : 0 < p_s)
    (eL_s : L_s = p_s / G_s) (eU_s : U_s = G_s * h_s ^ 2 / (8 * mu_s))
    (eeps_s : eps_s = U_s ^ 2 / (R_s * T_s)) (erho_s : rho_s = p_s / (R_s * T_s)) :
    rho_s * U_s ^ 2 / L_s / (4 * mu_s * U_s / h_s ^ 2) = 2 * eps_s := by
  subst erho_s eeps_s eU_s eL_s
  field_simp
  ring

/-- In the momentum balance across the gap, the viscous scale 4·mu_s·del_s·U_s/h_s² divided by the pressure-gradient scale 2·p_s/h_s equals del_s²/2. -/
theorem transverse_viscous_to_pressure_scale_ratio (h_s mu_s G_s p_s U_s L_s del_s : ℝ) (hh_s : 0 < h_s) (hmu_s : 0 < mu_s) (hG_s : 0 < G_s)
    (hp_s : 0 < p_s) (eU_s : U_s = G_s * h_s ^ 2 / (8 * mu_s)) (eL_s : L_s = p_s / G_s)
    (edel_s : del_s = h_s / (2 * L_s)) :
    4 * mu_s * del_s * U_s / h_s ^ 2 / (2 * p_s / h_s) = del_s ^ 2 / 2 := by
  subst edel_s eL_s eU_s
  field_simp
  ring

/-- In the momentum balance across the gap, the inertia scale rho_s·del_s·U_s²/L_s divided by the pressure-gradient scale 2·p_s/h_s equals eps_s·del_s². -/
theorem transverse_inertia_to_pressure_scale_ratio (h_s mu_s G_s T_s R_s p_s L_s U_s del_s eps_s rho_s : ℝ) (hh_s : 0 < h_s)
    (hmu_s : 0 < mu_s) (hG_s : 0 < G_s) (hT_s : 0 < T_s) (hR_s : 0 < R_s) (hp_s : 0 < p_s)
    (eL_s : L_s = p_s / G_s) (eU_s : U_s = G_s * h_s ^ 2 / (8 * mu_s))
    (edel_s : del_s = h_s / (2 * L_s)) (eeps_s : eps_s = U_s ^ 2 / (R_s * T_s))
    (erho_s : rho_s = p_s / (R_s * T_s)) :
    rho_s * del_s * U_s ^ 2 / L_s / (2 * p_s / h_s) = eps_s * del_s ^ 2 := by
  subst erho_s eeps_s edel_s eU_s eL_s
  field_simp

/-- In the energy balance, the convection scale rho_s·cp_s·mu_s·U_s³/(k_s·L_s) divided by the viscous-heating scale 4·mu_s·U_s²/h_s² equals 2·Pr_s·eps_s. -/
theorem convection_to_viscous_heating_scale_ratio (h_s mu_s k_s G_s T_s R_s cp_s p_s L_s Pr_s U_s eps_s rho_s : ℝ) (hh_s : 0 < h_s)
    (hmu_s : 0 < mu_s) (hk_s : 0 < k_s) (hG_s : 0 < G_s) (hT_s : 0 < T_s) (hR_s : 0 < R_s)
    (hcp_s : 0 < cp_s) (hp_s : 0 < p_s) (eL_s : L_s = p_s / G_s)
    (ePr_s : Pr_s = mu_s * cp_s / k_s) (eU_s : U_s = G_s * h_s ^ 2 / (8 * mu_s))
    (eeps_s : eps_s = U_s ^ 2 / (R_s * T_s)) (erho_s : rho_s = p_s / (R_s * T_s)) :
    rho_s * cp_s * mu_s * U_s ^ 3 / (k_s * L_s) / (4 * mu_s * U_s ^ 2 / h_s ^ 2) = 2 * Pr_s * eps_s := by
  subst erho_s eeps_s eU_s ePr_s eL_s
  field_simp
  ring

/-- The scale mu_s·U_s²/k_s of the temperature difference between gas and walls, divided by the wall temperature, equals Pr_s·eps_s·R_s/cp_s. -/
theorem temperature_scale_to_wall_temperature_ratio (h_s mu_s k_s G_s T_s R_s cp_s Pr_s U_s eps_s : ℝ) (hh_s : 0 < h_s) (hmu_s : 0 < mu_s)
    (hk_s : 0 < k_s) (hG_s : 0 < G_s) (hT_s : 0 < T_s) (hR_s : 0 < R_s) (hcp_s : 0 < cp_s)
    (ePr_s : Pr_s = mu_s * cp_s / k_s) (eU_s : U_s = G_s * h_s ^ 2 / (8 * mu_s))
    (eeps_s : eps_s = U_s ^ 2 / (R_s * T_s)) :
    mu_s * U_s ^ 2 / (k_s * T_s) = Pr_s * eps_s * R_s / cp_s := by
  subst eeps_s eU_s ePr_s
  field_simp

/-- For the upstream pressure px = √(p_s² + 2·p_s·G_s·xi), the mid-plane speed −h_s²·dpx/(8·mu_s) equals U_s·p_s/px. -/
theorem midplane_speed_inversely_proportional_to_pressure (xi h_s mu_s G_s p_s U_s px dpx umx : ℝ) (hxi : 0 < xi) (hh_s : 0 < h_s)
    (hmu_s : 0 < mu_s) (hG_s : 0 < G_s) (hp_s : 0 < p_s)
    (eU_s : U_s = G_s * h_s ^ 2 / (8 * mu_s)) (epx : px = √(p_s ^ 2 + 2 * p_s * G_s * xi))
    (edpx : dpx = -deriv (fun xi ↦ √(p_s ^ 2 + 2 * p_s * G_s * xi)) xi)
    (eumx : umx = (-h_s ^ 2) * dpx / (8 * mu_s)) :
    umx = U_s * p_s / px := by
  subst eumx edpx epx eU_s
  have hder : HasDerivAt (fun xi ↦ √(p_s ^ 2 + 2 * p_s * G_s * xi)) _ xi :=
    (((hasDerivAt_id' _).const_mul (2 * p_s * G_s)).const_add (p_s ^ 2)).sqrt (by positivity)
  rw [hder.deriv]
  ring

/-- For the upstream pressure px = √(p_s² + 2·p_s·G_s·xi), the density px/(R_s·T_s) and the parabolic velocity, the mass flux rhox·ux equals (3·mdot/(2·h_s))·(1 − 4y²/h_s²), which does not depend on xi. Here mdot = h_s³·p_s·G_s/(12·mu_s·R_s·T_s). -/
theorem mass_flux_profile_same_at_every_upstream_station (xi y h_s mu_s G_s T_s R_s p_s mdot px rhox dpx umx ux : ℝ) (hxi : 0 < xi)
    (hh_s : 0 < h_s) (hmu_s : 0 < mu_s) (hG_s : 0 < G_s) (hT_s : 0 < T_s) (hR_s : 0 < R_s)
    (hp_s : 0 < p_s) (emdot : mdot = h_s ^ 3 * p_s * G_s / (12 * mu_s * R_s * T_s))
    (epx : px = √(p_s ^ 2 + 2 * p_s * G_s * xi)) (erhox : rhox = px / (R_s * T_s))
    (edpx : dpx = -deriv (fun xi ↦ √(p_s ^ 2 + 2 * p_s * G_s * xi)) xi)
    (eumx : umx = (-h_s ^ 2) * dpx / (8 * mu_s)) (eux : ux = umx * (1 - 4 * y ^ 2 / h_s ^ 2)) :
    rhox * ux = 3 * mdot / (2 * h_s) * (1 - 4 * y ^ 2 / h_s ^ 2) := by
  subst eux eumx edpx erhox epx emdot
  have hder : HasDerivAt (fun xi ↦ √(p_s ^ 2 + 2 * p_s * G_s * xi)) _ xi :=
    (((hasDerivAt_id' _).const_mul (2 * p_s * G_s)).const_add (p_s ^ 2)).sqrt (by positivity)
  rw [hder.deriv]
  field_simp
  ring

/-- At the reference station, the temperature profile T_s − mu_s·u²/(2·k_s) with the parabolic velocity u takes the value T_s at the wall y = h_s/2. -/
theorem temperature_profile_equals_wall_temperature_at_upper_wall (h_s mu_s k_s G_s T_s : ℝ) (hh_s : 0 < h_s) (hmu_s : 0 < mu_s) (hk_s : 0 < k_s)
    (hG_s : 0 < G_s) (hT_s : 0 < T_s) :
    T_s - mu_s * (G_s * h_s ^ 2 / (8 * mu_s) * (1 - 4 * (h_s / 2) ^ 2 / h_s ^ 2)) ^ 2 / (2 * k_s) = T_s := by
  field_simp
  ring

/-- At the reference station, the temperature profile T_s − mu_s·u²/(2·k_s) with the parabolic velocity u takes the value T_s at the wall y = −h_s/2. -/
theorem temperature_profile_equals_wall_temperature_at_lower_wall (h_s mu_s k_s G_s T_s : ℝ) (hh_s : 0 < h_s) (hmu_s : 0 < mu_s) (hk_s : 0 < k_s)
    (hG_s : 0 < G_s) (hT_s : 0 < T_s) :
    T_s - mu_s * (G_s * h_s ^ 2 / (8 * mu_s) * (1 - 4 * ((-h_s) / 2) ^ 2 / h_s ^ 2)) ^ 2 / (2 * k_s) = T_s := by
  field_simp
  ring

/-- For the upstream pressure px = √(p_s² + 2·p_s·G_s·xi), the local slenderness −h_s·dpx/(2·px) equals del_s·p_s²/px². -/
theorem local_slenderness_varies_as_inverse_square_of_pressure (xi h_s G_s p_s L_s del_s dpx px : ℝ) (hxi : 0 < xi) (hh_s : 0 < h_s) (hG_s : 0 < G_s)
    (hp_s : 0 < p_s) (eL_s : L_s = p_s / G_s) (edel_s : del_s = h_s / (2 * L_s))
    (edpx : dpx = -deriv (fun xi ↦ √(p_s ^ 2 + 2 * p_s * G_s * xi)) xi)
    (epx : px = √(p_s ^ 2 + 2 * p_s * G_s * xi)) :
    (-h_s) * dpx / (2 * px) = del_s * p_s ^ 2 / px ^ 2 := by
  subst epx edpx edel_s eL_s
  have hder : HasDerivAt (fun xi ↦ √(p_s ^ 2 + 2 * p_s * G_s * xi)) _ xi :=
    (((hasDerivAt_id' _).const_mul (2 * p_s * G_s)).const_add (p_s ^ 2)).sqrt (by positivity)
  rw [hder.deriv]
  field_simp

end GasFlowThroughTheGapBetween
